import Mathlib

/-!
# Annihilation of threading dislocations with unequal numbers of the two signs

A growing film contains threading dislocations with Burgers vectors b (plus) and −b (minus), with plus in the majority. Densities are numbers per unit area and are laterally uniform. Each annihilation removes one thread of each sign, no threads are created, and lateral flow brings no net change.

The thickness grown since counting began is x. The minus density is m0 at x = 0 and ms at x; the plus density at x is ps. The excess d is plus density minus minus density, and Rs = (m0 + d)/m0 is the initial ratio of plus to minus density. The constant length k is twice the capture radius times the relative glide distance of the two signs per unit of thickness grown. The densities are given by ms = d/(Rs·exp(k·d·x) − 1) and ps = ms + d.
-/

open Real

namespace AnnihilationOfThreadingDislocationsWithUnequal

/-- The derivative of the given minus density with respect to thickness is −k times the product of the minus and plus densities. -/
theorem minus_density_satisfies_rate_law (m0 d k x Rs ms ps : ℝ) (hm0 : 0 < m0) (hd : 0 < d) (hk : 0 < k) (hx : 0 < x)
    (hne : Rs * exp (k * d * x) - 1 ≠ 0) (hne1 : (m0 + d) / m0 * exp (k * d * x) - 1 ≠ 0)
    (eRs : Rs = (m0 + d) / m0) (ems : ms = d / (Rs * exp (k * d * x) - 1))
    (eps : ps = ms + d) :
    deriv (fun x ↦ d / ((m0 + d) / m0 * exp (k * d * x) - 1)) x = (-k) * ms * ps := by
  subst eps ems eRs
  have hder : HasDerivAt (fun x ↦ d / ((m0 + d) / m0 * exp (k * d * x) - 1)) _ x :=
    (hasDerivAt_const _ d).fun_div ((((hasDerivAt_id' _).const_mul (k * d)).exp.const_mul ((m0 + d) / m0)).sub_const 1) hne1
  rw [hder.deriv]
  grind

/-- The derivative of the given plus density with respect to thickness is −k times the product of the minus and plus densities. -/
theorem plus_density_satisfies_rate_law (m0 d k x Rs ms ps : ℝ) (hm0 : 0 < m0) (hd : 0 < d) (hk : 0 < k) (hx : 0 < x)
    (hne : Rs * exp (k * d * x) - 1 ≠ 0) (hne1 : (m0 + d) / m0 * exp (k * d * x) - 1 ≠ 0)
    (eRs : Rs = (m0 + d) / m0) (ems : ms = d / (Rs * exp (k * d * x) - 1))
    (eps : ps = ms + d) :
    deriv (fun x ↦ d / ((m0 + d) / m0 * exp (k * d * x) - 1) + d) x = (-k) * ms * ps := by
  subst eps ems eRs
  have hder : HasDerivAt (fun x ↦ d / ((m0 + d) / m0 * exp (k * d * x) - 1) + d) _ x :=
    ((hasDerivAt_const _ d).fun_div ((((hasDerivAt_id' _).const_mul (k * d)).exp.const_mul ((m0 + d) / m0)).sub_const 1) hne1).add_const d
  rw [hder.deriv]
  grind

/-- The derivative of the total dislocation density with respect to thickness is −k/2 times the difference between the square of the total density and the square of the excess. -/
theorem total_density_rate_from_total_and_excess (m0 d k x Rs ms ps : ℝ) (hm0 : 0 < m0) (hd : 0 < d) (hk : 0 < k) (hx : 0 < x)
    (hne : Rs * exp (k * d * x) - 1 ≠ 0) (hne1 : (m0 + d) / m0 * exp (k * d * x) - 1 ≠ 0)
    (eRs : Rs = (m0 + d) / m0) (ems : ms = d / (Rs * exp (k * d * x) - 1))
    (eps : ps = ms + d) :
    deriv (fun x ↦ d / ((m0 + d) / m0 * exp (k * d * x) - 1) + (d / ((m0 + d) / m0 * exp (k * d * x) - 1) + d)) x = (-k) / 2 * ((ms + ps) ^ 2 - d ^ 2) := by
  subst eps ems eRs
  have hder : HasDerivAt (fun x ↦ d / ((m0 + d) / m0 * exp (k * d * x) - 1) + (d / ((m0 + d) / m0 * exp (k * d * x) - 1) + d)) _ x :=
    ((hasDerivAt_const _ d).fun_div ((((hasDerivAt_id' _).const_mul (k * d)).exp.const_mul ((m0 + d) / m0)).sub_const 1) hne1).fun_add (((hasDerivAt_const _ d).fun_div ((((hasDerivAt_id' _).const_mul (k * d)).exp.const_mul ((m0 + d) / m0)).sub_const 1) hne1).add_const d)
  rw [hder.deriv]
  grind

end AnnihilationOfThreadingDislocationsWithUnequal
